import Mathlib

/-!
# Line heat source near a plane boundary between two solids

Two solids with thermal conductivities k1 and k2 fill the half-spaces z < 0 and z > 0. A line source in the first solid runs parallel to the y axis through x = 0, z = −a, and releases the power p per unit length. The coordinate x runs along the boundary z = 0, perpendicular to the source. All lengths are numbers in a fixed unit.

The steady temperatures are taken as given, up to a common constant:

T₁ = −p/(2π k1) · [ln r₋ + (k1 − k2)/(k1 + k2) · ln r₊]
T₂ = −p/(π(k1 + k2)) · ln r₋

Here r₋ = √(x² + (z + a)²) is the distance from the source and r₊ = √(x² + (z − a)²) the distance from its mirror image. The logarithms are written as ln(r²)/2. The symbol qz2 is the z component of the heat flux density in the second solid at the boundary, −k2 ∂T₂/∂z at z = 0.
-/

open Real

namespace LineHeatSourceNearAPlane

/-- At every point of the boundary z = 0, the given temperatures of the two solids are equal. -/
theorem temperatures_agree_at_boundary (x a p k1 k2 : ℝ) (ha : 0 < a) (hp : 0 < p) (hk1 : 0 < k1) (hk2 : 0 < k2) :
    (-p) / (2 * π * k1) * (log (x ^ 2 + (0 + a) ^ 2) / 2 + (k1 - k2) / (k1 + k2) * log (x ^ 2 + (0 - a) ^ 2) / 2) = (-p) / (π * (k1 + k2)) * log (x ^ 2 + (0 + a) ^ 2) / 2 := by
  field_simp
  ring

/-- The normal heat flux density at the boundary, calculated from the given temperature of the second solid, is p k2 a / (π(k1 + k2)(x² + a²)). -/
theorem normal_flux_at_boundary_from_second_solid (x a p k1 k2 qz2 : ℝ) (ha : 0 < a) (hp : 0 < p) (hk1 : 0 < k1) (hk2 : 0 < k2)
    (hne : π * (k1 + k2) * (x ^ 2 + a ^ 2) ≠ 0)
    (eqz2 : qz2 = (-k2) * deriv (fun z ↦ (-p) / (π * (k1 + k2)) * log (x ^ 2 + (z + a) ^ 2) / 2) 0) :
    qz2 = p * k2 * a / (π * (k1 + k2) * (x ^ 2 + a ^ 2)) := by
  subst eqz2
  have hder : HasDerivAt (fun z ↦ (-p) / (π * (k1 + k2)) * log (x ^ 2 + (z + a) ^ 2) / 2) _ 0 :=
    ((((((hasDerivAt_id' _).add_const a).fun_pow 2).const_add (x ^ 2)).log (by positivity)).const_mul ((-p) / (π * (k1 + k2)))).div_const 2
  rw [hder.deriv]
  field_simp
  ring

end LineHeatSourceNearAPlane
